import Mathlib

/-!
# Synchrotron radiation from a bending magnet: phase and photon density prefactor

A highly relativistic electron moves on a circular arc in a uniform magnetic field and radiates. The far field is taken to leading order in 1/g and in the viewing angle. Here g is the electron's Lorentz factor, r the bending radius, v the speed of light and w the angular frequency of the radiation. The ratio of the photon energy to the critical energy is y, which gives w = 3·v·g³·y/(2·r). X is g times the elevation angle of the viewing direction above the orbit plane. The time since the electron passed the tangent point is tt, and x is the same time in units of r·√(1 + X²)/(v·g). The parameter xi stands for (y/2)·(1 + X²)^(3/2).
-/

open Real

namespace SynchrotronRadiationFromABendingMagnet

/-- Written in the scaled time x, the leading-order phase of the radiation integral equals (3/2)·xi·(x + x³/3). -/
theorem radiation_phase_in_scaled_time (X y x g r v tt w xi : ℝ) (hX : 0 < X) (hy : 0 < y) (hx : 0 < x) (hg : 0 < g)
    (hr : 0 < r) (hv : 0 < v) (ett : tt = r / (v * g) * √(1 + X ^ 2) * x)
    (ew : w = 3 * v * g ^ 3 * y / (2 * r)) (exi : xi = y / 2 * (√(1 + X ^ 2)) ^ 3) :
    w / 2 * ((1 + X ^ 2) / g ^ 2 * tt + v ^ 2 * tt ^ 3 / (3 * r ^ 2)) = 3 / 2 * xi * (x + x ^ 3 / 3) := by
  subst exi ew ett
  field_simp
  rw [Real.sq_sqrt (by positivity)]
  ring

/-- The factor w²/(4π²) times 4·r²/(3·v²·g⁴), the squared constant prefactor of the radiation integral, equals 3·g²·y²/(4π²). This is the prefactor of the photon density per solid angle and relative bandwidth, without the fine-structure constant and the direction-dependent factors. -/
theorem photon_density_prefactor_in_scaled_energy (y g r v w : ℝ) (hy : 0 < y) (hg : 0 < g) (hr : 0 < r) (hv : 0 < v)
    (ew : w = 3 * v * g ^ 3 * y / (2 * r)) :
    w ^ 2 / (4 * π ^ 2) * 4 * r ^ 2 / (3 * v ^ 2 * g ^ 4) = 3 * g ^ 2 * y ^ 2 / (4 * π ^ 2) := by
  subst ew
  field_simp
  ring

end SynchrotronRadiationFromABendingMagnet
